import Mathlib

/-!
# Equivalent oxide thickness of a linearly graded dielectric: two derivatives

A planar, charge-free, linear dielectric has relative permittivity rising linearly from k₁ > 0 to k₂ across thickness t. Its equivalent oxide thickness (the thickness of a film of permittivity k_ref with equal capacitance per area) is EOT = (k_ref·t/k₁)·ln(r)/(r−1), with contrast r = k₂/k₁.

The weak-contrast approximation 2k_ref·t/(k₁+k₂) and the strong-contrast approximation (k_ref·t/k₂)·ln(r) cross where ln(r) = 2r/(1+r). In the first theorem, y is the contrast r.

With k₁ and the permittivity gradient fixed, EOT = (k_ref·ℓ/k₁)·ln(1+t/ℓ), where ℓ = k₁t/(k₂−k₁) is the distance over which the permittivity first doubles. In the second theorem, y is the thickness t and p is the length ℓ, so p·log(1+y/p) is the EOT multiplied by k₁/k_ref. Throughout, log is the natural logarithm.
-/

open Real

namespace EquivalentOxideThicknessOfALinearly

/-- For contrast y > 0, the difference ln y − 2y/(1 + y) between the two sides of the crossover condition has derivative (1 + y²)/[y(1 + y)²] with respect to y. -/
theorem deriv_contrast_crossover_difference (y : ℝ) (hy : 0 < y) :
    deriv (fun y ↦ log y - 2 * y / (1 + y)) y = (1 + y ^ 2) / (y * (1 + y) ^ 2) := by
  have hder : HasDerivAt (fun y ↦ log y - 2 * y / (1 + y)) _ y :=
    ((hasDerivAt_id' _).log (by positivity)).fun_sub (((hasDerivAt_id' _).const_mul 2).fun_div ((hasDerivAt_id' _).const_add 1) (by positivity))
  rw [hder.deriv]
  field_simp
  ring

/-- At fixed doubling length p > 0, the scaled equivalent oxide thickness p ln(1 + y/p) has derivative 1/(1 + y/p) with respect to the layer thickness y > 0. -/
theorem deriv_scaled_eot_wrt_thickness (y p : ℝ) (hy : 0 < y) (hp : 0 < p) :
    deriv (fun y ↦ p * log (1 + y / p)) y = 1 / (1 + y / p) := by
  have hder : HasDerivAt (fun y ↦ p * log (1 + y / p)) _ y :=
    ((((hasDerivAt_id' _).div_const p).const_add 1).log (by positivity)).const_mul p
  rw [hder.deriv]
  field_simp

end EquivalentOxideThicknessOfALinearly
